import Mathlib

/-!
# Two derivatives for the thermal budget of a spike anneal

Dopant diffuses in a crystal during a spike anneal. Near its maximum Tp, reached at time t = 0, the absolute temperature T follows the parabola T = Tp − a t²/2 with constant a > 0. The diffusivity obeys the Arrhenius law D = D0 exp(−Ea/(kk Tv)) with constant D0, where Ea is the activation energy, kk is Boltzmann's constant and Tv is the absolute temperature. The variable w has the sign of t and satisfies w² = (Tp − T)/T. On the parabola, w/√(1 + w²) is then the time t divided by t0 = √(2Tp/a), the time at which the parabola would reach T = 0.
-/

open Real

namespace TwoDerivativesForTheThermalBudget

/-- The derivative of the scaled time t/t0 = w/√(1 + w²) with respect to w is 1/(1 + w²)^(3/2). -/
theorem deriv_scaled_time_wrt_w (w : ℝ) (hne : √(1 + w ^ 2) ≠ 0) (hne1 : (√(1 + w ^ 2)) ^ 3 ≠ 0) :
    deriv (fun w ↦ w / √(1 + w ^ 2)) w = 1 / (√(1 + w ^ 2)) ^ 3 := by
  have hder : HasDerivAt (fun w ↦ w / √(1 + w ^ 2)) _ w :=
    (hasDerivAt_id' _).fun_div ((((hasDerivAt_id' _).fun_pow 2).const_add 1).sqrt (by positivity)) hne
  rw [hder.deriv]
  field_simp
  rw [Real.sq_sqrt (by positivity)]
  ring

/-- The derivative of the Arrhenius factor exp(−Ea/(kk Tv)) with respect to the temperature Tv is the factor itself times Ea/(kk Tv²). -/
theorem deriv_arrhenius_factor_wrt_temperature (kk Ea Tv : ℝ) (hkk : 0 < kk) (hEa : 0 < Ea) (hTv : 0 < Tv) :
    deriv (fun Tv ↦ exp ((-Ea) / (kk * Tv))) Tv = Ea / (kk * Tv ^ 2) * exp ((-Ea) / (kk * Tv)) := by
  have hder : HasDerivAt (fun Tv ↦ exp ((-Ea) / (kk * Tv))) _ Tv :=
    ((hasDerivAt_const _ (-Ea)).fun_div ((hasDerivAt_id' _).const_mul kk) (by positivity)).exp
  rw [hder.deriv]
  field_simp
  ring

end TwoDerivativesForTheThermalBudget
